import Mathlib

/-!
# Ti/TiO₂/n-Ge contact: zero-bias conductance and differences of the log resistivity with oxide thickness

A Ti/TiO₂/n-Ge contact with oxide thickness d is modelled by thermionic emission reduced by tunnelling. Its zero-bias barrier is φ(d) = φ∞ + Δφ·exp(−d/λ) and its resistivity is ρ(d) = ρ_T·exp(φ(d)/kT + d/l_t). Here λ is the barrier's decay length, l_t the tunnelling length, ρ_T = k/(qA*T), and A* the Richardson constant.

In the first theorem, v is the voltage, w = kT/q, and js = A*T²·exp(−φ/kT − d/l_t) is the saturation current density at zero bias. The same number js also serves as the coefficient in a bias-dependent factor exp(js·v).

In the others, h is a thickness step, and bb = φ∞/kT, aa = Δφ/kT, rr = exp(−h/λ) and ss = h/l_t are positive. The values m0, …, m4 are ln(ρ(nh)/ρ_T) for n = 0, …, 4, assumed to equal bb + aa·rrⁿ + n·ss.
-/

open Real

namespace TiTioNGeContactZero

/-- For positive js and w, the current density js·exp(js·v)·(exp(v/w) − 1) has the derivative js/w with respect to the voltage v at v = 0. -/
theorem zero_bias_conductance_with_exponential_factor (js w : ℝ) (hjs : 0 < js) (hw : 0 < w) :
    deriv (fun v ↦ js * exp (js * v) * (exp (v / w) - 1)) 0 = js / w := by
  have hder : HasDerivAt (fun v ↦ js * exp (js * v) * (exp (v / w) - 1)) _ 0 :=
    (((hasDerivAt_id' _).const_mul js).exp.const_mul js).fun_mul (((hasDerivAt_id' _).div_const w).exp.sub_const 1)
  rw [hder.deriv]
  simp
  ring

/-- The second difference of the log resistivity over the thicknesses 0, h and 2h equals aa·(1 − rr)², which contains neither bb nor the tunnelling term ss. -/
theorem second_difference_log_resistivity_from_zero (aa ss bb rr m0 m1 m2 : ℝ) (haa : 0 < aa) (hss : 0 < ss) (hbb : 0 < bb) (hrr : 0 < rr)
    (em0 : m0 = bb + aa) (em1 : m1 = bb + aa * rr + ss)
    (em2 : m2 = bb + aa * rr ^ 2 + 2 * ss) :
    m2 - 2 * m1 + m0 = aa * (1 - rr) ^ 2 := by
  subst em2 em1 em0
  ring

/-- The second difference of the log resistivity over the thicknesses h, 2h and 3h equals rr·aa·(1 − rr)². -/
theorem second_difference_log_resistivity_from_one_step (aa ss bb rr m1 m2 m3 : ℝ) (haa : 0 < aa) (hss : 0 < ss) (hbb : 0 < bb) (hrr : 0 < rr)
    (em1 : m1 = bb + aa * rr + ss) (em2 : m2 = bb + aa * rr ^ 2 + 2 * ss)
    (em3 : m3 = bb + aa * rr ^ 3 + 3 * ss) :
    m3 - 2 * m2 + m1 = rr * aa * (1 - rr) ^ 2 := by
  subst em3 em2 em1
  ring

/-- The tunnelling term per thickness step, ss, equals the change of the log resistivity from thickness 0 to h plus aa·(1 − rr). -/
theorem tunnelling_term_from_first_difference (aa ss bb rr m0 m1 : ℝ) (haa : 0 < aa) (hss : 0 < ss) (hbb : 0 < bb) (hrr : 0 < rr)
    (em0 : m0 = bb + aa) (em1 : m1 = bb + aa * rr + ss) :
    m1 - m0 + aa * (1 - rr) = ss := by
  subst em1 em0
  ring

/-- The second difference of the log resistivity over the thicknesses 2h, 3h and 4h equals rr²·aa·(1 − rr)². -/
theorem second_difference_log_resistivity_from_two_steps (aa ss bb rr m2 m3 m4 : ℝ) (haa : 0 < aa) (hss : 0 < ss) (hbb : 0 < bb) (hrr : 0 < rr)
    (em2 : m2 = bb + aa * rr ^ 2 + 2 * ss) (em3 : m3 = bb + aa * rr ^ 3 + 3 * ss)
    (em4 : m4 = bb + aa * rr ^ 4 + 4 * ss) :
    m4 - 2 * m3 + m2 = rr ^ 2 * aa * (1 - rr) ^ 2 := by
  subst em4 em3 em2
  ring

end TiTioNGeContactZero
